import Mathlib

/-!
# Nitrogen threshold for converting SiC to silicon nitride and carbon

Silicon carbide reacts with ideal nitrogen gas by 3 SiC + 2 N₂ ⇌ Si₃N₄ + 3 C. Carbide, nitride and graphite are pure phases with pressure-independent chemical potentials. They coexist at the nitrogen pressure p* = p₀ exp(ΔᵣG°/(2RT)), where p₀ is the standard pressure and ΔᵣG° the standard reaction Gibbs energy per mole of nitride. This expression is taken as given.

The symbols chemSiC, chemSi, chemC, chemN2 and chemNit are the standard chemical potentials of SiC, elemental silicon, graphite, N₂ and Si₃N₄; shift is an arbitrary amount added to chemSi. Formation Gibbs energies ΔGf refer to silicon, graphite and N₂ at p₀. Rg is the gas constant R, and Tt is the absolute temperature T. Hs and Ss are the standard reaction enthalpy and entropy per mole of nitride, assumed constant, so ΔᵣG° = Hs − Tt·Ss.
-/

open Real

namespace NitrogenThresholdForConvertingSicTo

/-- The combination ΔGf(Si₃N₄) − 3 ΔGf(SiC) equals the standard reaction Gibbs energy, whatever shift is applied to the silicon reference in both formation energies. -/
theorem reaction_gibbs_energy_from_formation_energies_for_any_silicon_reference (chemSiC chemSi chemC chemN2 chemNit shift : ℝ) :
    chemNit - 3 * (chemSi + shift) - 2 * chemN2 - 3 * (chemSiC - (chemSi + shift) - chemC) = chemNit + 3 * chemC - 3 * chemSiC - 2 * chemN2 := by
  ring

/-- For positive Rg and Tt and constant Hs and Ss, the logarithm of p*/p₀ = exp((Hs − Tt·Ss)/(2·Rg·Tt)) has the derivative −Hs/(2·Rg·Tt²) with respect to the temperature Tt. -/
theorem temperature_derivative_of_log_threshold_pressure (Rg Tt Hs Ss : ℝ) (hRg : 0 < Rg) (hTt : 0 < Tt) :
    deriv (fun Tt ↦ log (exp ((Hs - Tt * Ss) / (2 * Rg * Tt)))) Tt = (-Hs) / (2 * Rg * Tt ^ 2) := by
  have hder : HasDerivAt (fun Tt ↦ log (exp ((Hs - Tt * Ss) / (2 * Rg * Tt)))) _ Tt :=
    ((((hasDerivAt_id' _).mul_const Ss).const_sub Hs).fun_div ((hasDerivAt_id' _).const_mul (2 * Rg)) (by positivity)).exp.log (by positivity)
  rw [hder.deriv]
  field_simp
  ring

end NitrogenThresholdForConvertingSicTo
